import Mathlib

/-!
# Relative velocity of two drifting Maxwellian species

Two gas species with particle masses m1 and m2 drift through each other. Each has a Maxwellian velocity distribution about its own mean velocity, and the velocities of two partners are uncorrelated before they collide. t1 and t2 are the Boltzmann constant times the temperature of each species. The relative velocity is that of a particle of species 1 minus that of a particle of species 2. For one Cartesian component, G is the relative velocity minus its mean, and C1 is the centre-of-mass velocity of the pair minus its mean. The mean relative velocity lies along a fixed axis and has the component w on it. g is the magnitude of the relative velocity, y is the cosine of the angle between the relative velocity and that axis, and s² = t1/m1 + t2/m2 is the variance of each component of the relative velocity.
-/

open Real

namespace RelativeVelocityOfTwoDriftingMaxwellian

/-- For one Cartesian component, twice the negative exponent of the product of the two Maxwellians equals a term in the relative velocity alone plus a square in which C1 is shifted by a multiple of G. -/
theorem maxwellian_pair_exponent_complete_square (m1 m2 t1 t2 C1 G : ℝ) (hm1 : 0 < m1) (hm2 : 0 < m2) (ht1 : 0 < t1) (ht2 : 0 < t2) :
    (C1 + m2 / (m1 + m2) * G) ^ 2 / (t1 / m1) + (C1 - m1 / (m1 + m2) * G) ^ 2 / (t2 / m2) = G ^ 2 / (t1 / m1 + t2 / m2) + (C1 - (t1 - t2) / ((m1 + m2) * (t1 / m1 + t2 / m2)) * G) ^ 2 * (t1 / m1 + t2 / m2) / (t1 * t2 / (m1 * m2)) := by
  field_simp
  ring

/-- The derivative of the exponential factor of the relative-velocity distribution with respect to the drift w, taken at w = 0, is g·y/s² times the factor without drift. -/
theorem deriv_relative_velocity_gaussian_at_zero_drift (g s y : ℝ) (hg : 0 < g) (hs : 0 < s) :
    deriv (fun w ↦ exp ((-(g ^ 2 + w ^ 2 - 2 * g * w * y)) / (2 * s ^ 2))) 0 = g * y / s ^ 2 * exp ((-g ^ 2) / (2 * s ^ 2)) := by
  have hder : HasDerivAt (fun w ↦ exp ((-(g ^ 2 + w ^ 2 - 2 * g * w * y)) / (2 * s ^ 2))) _ 0 :=
    (((((hasDerivAt_id' _).fun_pow 2).const_add (g ^ 2)).fun_sub (((hasDerivAt_id' _).const_mul (2 * g)).mul_const y)).fun_neg.div_const (2 * s ^ 2)).exp
  rw [hder.deriv]
  ring

end RelativeVelocityOfTwoDriftingMaxwellian
